import Mathlib

/-!
# Lattice matching of a quaternary zinc blende alloy to a substrate

In a zinc blende alloy such as GaInAsSb, atoms A and B (Ga, In) share the cation sites, and atoms C and D (As, Sb) share the anion sites. x is the fraction of cation sites with A, y the fraction of anion sites with C. AC, AD, BC and BD are the cubic lattice parameters of the four binary compounds, alat that of the unstrained alloy and sub that of the substrate, all at one temperature. Premises: the alloy's lattice parameter is linear in y at x = 0 and at x = 1, and linear in x at each fixed y. xm is the x at which the alloy matches the substrate for given y. Abbreviations: pp = AD − BD, qq = BC − BD, kk = AC − AD − BC + BD, gg = pp·qq + kk·(sub − BD). u and v are increases in x and y.
-/

open Real

namespace LatticeMatchingOfAQuaternaryZinc

/-- The lattice parameter of the alloy is a weighted sum of those of the four binary compounds. Each weight is the product of the site fractions of the two atoms in that compound. -/
theorem lattice_parameter_eq_weighted_sum_of_binaries (x y AC AD BC BD alat : ℝ) (hx : 0 < x) (hy : 0 < y) (hAC : 0 < AC) (hAD : 0 < AD)
    (hBC : 0 < BC) (hBD : 0 < BD)
    (ealat : alat = (1 - x) * (y * BC + (1 - y) * BD) + x * (y * AC + (1 - y) * AD)) :
    alat = x * y * AC + x * (1 - y) * AD + (1 - x) * y * BC + (1 - x) * (1 - y) * BD := by
  subst ealat
  ring

/-- The lattice parameter of the alloy is BD plus a term linear in x, a term linear in y and a term in xy, with the coefficients pp, qq and kk. -/
theorem lattice_parameter_eq_polynomial_in_composition (x y AC AD BC BD alat kk pp qq : ℝ) (hx : 0 < x) (hy : 0 < y) (hAC : 0 < AC)
    (hAD : 0 < AD) (hBC : 0 < BC) (hBD : 0 < BD)
    (ealat : alat = (1 - x) * (y * BC + (1 - y) * BD) + x * (y * AC + (1 - y) * AD))
    (ekk : kk = AC - AD - BC + BD) (epp : pp = AD - BD) (eqq : qq = BC - BD) :
    alat = BD + pp * x + qq * y + kk * x * y := by
  subst eqq epp ekk ealat
  ring

/-- With the cation fraction xm at a given y, the alloy has the lattice parameter of the substrate. -/
theorem matched_cation_fraction_gives_substrate_lattice_parameter (y AC AD BC BD sub xm : ℝ) (hy : 0 < y) (hAC : 0 < AC) (hAD : 0 < AD) (hBC : 0 < BC)
    (hBD : 0 < BD) (hsub : 0 < sub) (hne : AD - BD + y * (AC - AD - BC + BD) ≠ 0)
    (exm : xm = (sub - BD - y * (BC - BD)) / (AD - BD + y * (AC - AD - BC + BD))) :
    (1 - xm) * (y * BC + (1 - y) * BD) + xm * (y * AC + (1 - y) * AD) = sub := by
  subst exm
  field_simp
  ring

/-- At a matched composition, the derivative of the lattice parameter with respect to x times its derivative with respect to y equals gg, which does not depend on the composition. -/
theorem product_of_composition_derivatives_on_matching_curve (y AC AD BC BD sub kk pp qq gg xm : ℝ) (hy : 0 < y) (hAC : 0 < AC) (hAD : 0 < AD)
    (hBC : 0 < BC) (hBD : 0 < BD) (hsub : 0 < sub)
    (hne : AD - BD + y * (AC - AD - BC + BD) ≠ 0) (ekk : kk = AC - AD - BC + BD)
    (epp : pp = AD - BD) (eqq : qq = BC - BD) (egg : gg = pp * qq + kk * (sub - BD))
    (exm : xm = (sub - BD - y * (BC - BD)) / (AD - BD + y * (AC - AD - BC + BD))) :
    (pp + kk * y) * (qq + kk * xm) = gg := by
  subst exm egg eqq epp ekk
  grind

/-- The derivative of the matched cation fraction with respect to y is minus the ratio of two derivatives of the lattice parameter: the one with respect to y over the one with respect to x. -/
theorem matching_curve_slope_eq_neg_ratio_of_derivatives (y AC AD BC BD sub kk pp qq xm : ℝ) (hy : 0 < y) (hAC : 0 < AC) (hAD : 0 < AD)
    (hBC : 0 < BC) (hBD : 0 < BD) (hsub : 0 < sub)
    (hne : AD - BD + y * (AC - AD - BC + BD) ≠ 0) (hne1 : pp + kk * y ≠ 0)
    (ekk : kk = AC - AD - BC + BD) (epp : pp = AD - BD) (eqq : qq = BC - BD)
    (exm : xm = (sub - BD - y * (BC - BD)) / (AD - BD + y * (AC - AD - BC + BD))) :
    deriv (fun y ↦ (sub - BD - y * (BC - BD)) / (AD - BD + y * (AC - AD - BC + BD))) y = (-(qq + kk * xm)) / (pp + kk * y) := by
  subst exm eqq epp ekk
  have hder : HasDerivAt (fun y ↦ (sub - BD - y * (BC - BD)) / (AD - BD + y * (AC - AD - BC + BD))) _ y :=
    (((hasDerivAt_id' _).mul_const (BC - BD)).const_sub (sub - BD)).fun_div (((hasDerivAt_id' _).mul_const (AC - AD - BC + BD)).const_add (AD - BD)) hne
  rw [hder.deriv]
  field_simp
  ring

/-- The derivative of the matched cation fraction with respect to y is −gg divided by the square of the lattice parameter's derivative with respect to x. -/
theorem matching_curve_slope_eq_neg_constant_div_square (y AC AD BC BD sub kk pp qq gg : ℝ) (hy : 0 < y) (hAC : 0 < AC) (hAD : 0 < AD)
    (hBC : 0 < BC) (hBD : 0 < BD) (hsub : 0 < sub)
    (hne : AD - BD + y * (AC - AD - BC + BD) ≠ 0) (hne1 : (pp + kk * y) ^ 2 ≠ 0)
    (ekk : kk = AC - AD - BC + BD) (epp : pp = AD - BD) (eqq : qq = BC - BD)
    (egg : gg = pp * qq + kk * (sub - BD)) :
    deriv (fun y ↦ (sub - BD - y * (BC - BD)) / (AD - BD + y * (AC - AD - BC + BD))) y = (-gg) / (pp + kk * y) ^ 2 := by
  subst egg eqq epp ekk
  have hder : HasDerivAt (fun y ↦ (sub - BD - y * (BC - BD)) / (AD - BD + y * (AC - AD - BC + BD))) _ y :=
    (((hasDerivAt_id' _).mul_const (BC - BD)).const_sub (sub - BD)).fun_div (((hasDerivAt_id' _).mul_const (AC - AD - BC + BD)).const_add (AD - BD)) hne
  rw [hder.deriv]
  ring

/-- When x rises by u and y by v, the lattice parameter changes by exactly three terms: one proportional to u, one proportional to v and the mixed term kk·u·v. -/
theorem lattice_parameter_change_from_composition_error (x y AC AD BC BD u v alat kk pp qq : ℝ) (hx : 0 < x) (hy : 0 < y) (hAC : 0 < AC)
    (hAD : 0 < AD) (hBC : 0 < BC) (hBD : 0 < BD) (hu : 0 < u) (hv : 0 < v)
    (ealat : alat = (1 - x) * (y * BC + (1 - y) * BD) + x * (y * AC + (1 - y) * AD))
    (ekk : kk = AC - AD - BC + BD) (epp : pp = AD - BD) (eqq : qq = BC - BD) :
    (1 - (x + u)) * ((y + v) * BC + (1 - (y + v)) * BD) + (x + u) * ((y + v) * AC + (1 - (y + v)) * AD) - alat = (pp + kk * y) * u + (qq + kk * x) * v + kk * u * v := by
  subst eqq epp ekk ealat
  ring

end LatticeMatchingOfAQuaternaryZinc
